import Mathlib

/-!
# Dissociation energy of the tetrabutyltin cation from ionization energies, and the effect of a sign error

Tetrabutyltin P = SnBu₄ loses a butyl radical R to give F = SnBu₃•; its cation P⁺ dissociates into F⁺ + R. Each species is isolated, at rest and in its ground state; a free electron at rest has zero energy. EP, EPc, EF, EFc and ER are the energies of P, P⁺, F, F⁺ and R, including zero-point vibration. A step's energy is that of the products minus that of the reactants. D0s is the dissociation energy for P → F + R, and Dps that for P⁺ → F⁺ + R. IPs and IFs are the adiabatic ionization energies of P and F. Two expressions for the cation's dissociation energy are compared: the correct Drs = D0s + IFs − IPs, and the wrong Dws = D0s + IPs − IFs, in which the difference of the ionization energies has its sign reversed.
-/

open Real

namespace DissociationEnergyOfTheTetrabutyltinCation

/-- With the wrong value Dws for the cation's dissociation energy, the cost of ionizing P and then breaking the bond, minus the cost of breaking the neutral bond and then ionizing F, is 2(IPs − IFs). -/
theorem wrong_formula_route_mismatch_eq_twice_ionization_difference (EP EPc EF EFc ER D0s IFs IPs Dws : ℝ) (eD0s : D0s = EF + ER - EP)
    (eIFs : IFs = EFc - EF) (eIPs : IPs = EPc - EP) (eDws : Dws = D0s + IPs - IFs) :
    IPs + Dws - (D0s + IFs) = 2 * (IPs - IFs) := by
  subst eDws eIPs eIFs eD0s
  ring

/-- The wrong expression Dws equals the energy of the reaction 2P + F⁺ → P⁺ + 2F + R. -/
theorem wrong_formula_eq_energy_of_different_reaction (EP EPc EF EFc ER D0s IFs IPs Dws : ℝ) (eD0s : D0s = EF + ER - EP)
    (eIFs : IFs = EFc - EF) (eIPs : IPs = EPc - EP) (eDws : Dws = D0s + IPs - IFs) :
    Dws = EPc + 2 * EF + ER - 2 * EP - EFc := by
  subst eDws eIPs eIFs eD0s
  ring

/-- The dissociation energy of the cation equals that of the neutral molecule plus the ionization energy of the fragment minus the ionization energy of the parent. -/
theorem cation_dissociation_energy_from_neutral_and_ionization_energies (EP EPc EF EFc ER Dps D0s IFs IPs Drs : ℝ) (eDps : Dps = EFc + ER - EPc)
    (eD0s : D0s = EF + ER - EP) (eIFs : IFs = EFc - EF) (eIPs : IPs = EPc - EP)
    (eDrs : Drs = D0s + IFs - IPs) :
    Dps = Drs := by
  subst eDrs eIPs eIFs eD0s eDps
  ring

/-- Ionizing P and then dissociating P⁺ costs the same energy as dissociating P and then ionizing F. -/
theorem ionization_dissociation_routes_cost_same_energy (EP EPc EF EFc ER D0s Dps IFs IPs : ℝ) (eD0s : D0s = EF + ER - EP)
    (eDps : Dps = EFc + ER - EPc) (eIFs : IFs = EFc - EF) (eIPs : IPs = EPc - EP) :
    IPs + Dps = D0s + IFs := by
  subst eIPs eIFs eDps eD0s
  ring

/-- The wrong value Dws minus the true dissociation energy of the cation is 2(IPs − IFs), twice the difference between the ionization energies of parent and fragment. -/
theorem wrong_formula_error_eq_twice_ionization_difference (EP EPc EF EFc ER Dps D0s IFs IPs Dws : ℝ) (eDps : Dps = EFc + ER - EPc)
    (eD0s : D0s = EF + ER - EP) (eIFs : IFs = EFc - EF) (eIPs : IPs = EPc - EP)
    (eDws : Dws = D0s + IPs - IFs) :
    Dws - Dps = 2 * (IPs - IFs) := by
  subst eDws eIPs eIFs eD0s eDps
  ring

end DissociationEnergyOfTheTetrabutyltinCation
